import Mathlib

/-!
# Electron–hole covariance and concurrence denominators in a Cooper-pair splitter

A superconductor feeds two arms, L and R, with two channels each. At zero temperature and without interactions in the arms, crossed Andreev reflection, the sole transfer process, turns holes in L into electrons in R. Per energy slice the outgoing state is (cos u h₁† + sin u e₁†)(cos v h₂† + sin v e₂†)|0⟩, where hᵢ† creates a hole in L and eᵢ† an electron in R.

Analysers with real angles x and y select the electron mode cos x e₁ + sin x e₂ and the hole mode cos y h₁ + sin y h₂. Their mean occupations are n1 and n2; n12 is the mean product of the two occupation numbers.

The transfer probabilities of the two channels are also written p and q. With m₁² = p(1 − p) and m₂² = q(1 − q), the one-pair concurrence is 2m₁m₂/(p + q − 2pq), and the cross-noise correlator contains the coefficient C_N = 2m₁m₂/(m₁² + m₂²).
-/

open Real

namespace ElectronHoleCovarianceAndConcurrenceDenominators

/-- The covariance of the electron number in the selected mode of R and the hole number in the selected mode of L is minus the square of cos x cos y sin u cos u + sin x sin y sin v cos v. -/
theorem electron_hole_covariance_eq_neg_sq (x y u v n1 n12 n2 : ℝ) (en1 : n1 = (cos x * sin u) ^ 2 + (sin x * sin v) ^ 2)
    (en12 : n12 = (cos x * sin u * sin y * cos v - cos y * cos u * sin x * sin v) ^ 2)
    (en2 : n2 = (cos y * cos u) ^ 2 + (sin y * cos v) ^ 2) :
    n12 - n1 * n2 = -(cos x * cos y * sin u * cos u + sin x * sin y * sin v * cos v) ^ 2 := by
  subst en2 en12 en1
  ring

/-- For positive p and q, the denominator of the one-pair concurrence minus the denominator of C_N equals the squared difference of the two transfer probabilities. -/
theorem concurrence_denominator_sub_noise_denominator (p q : ℝ) (hp : 0 < p) (hq : 0 < q) :
    p + q - 2 * p * q - (p * (1 - p) + q * (1 - q)) = (p - q) ^ 2 := by
  ring

end ElectronHoleCovarianceAndConcurrenceDenominators
